import Mathlib

/-!
# Hole current and density product in the n-type base of a pnp transistor

Holes cross the neutral n-type base of a pnp transistor. Boltzmann statistics and the Einstein relation hold.

With fixed donor charge, the hole density is taken as pf = P·exp(−x), where x is the position divided by the decay length and P the density at x = 0. The electron density is nf = pf + B, with B the ionised donor density. mu is the hole mobility and vt the thermal voltage kT/q. Ef is the electric field at zero electron current, times the decay length.

With donors that electrons can refill, z is the electron density, M the total donor density and a the electron density at which half the donors are ionised. The ionised donor density is M·a/(z + a), and the hole density is z minus this. y and r are z and a divided by the electron density without injection. h1 is the derivative with respect to y of the hole-electron density product, divided by the square of that density.
-/

open Real

namespace HoleCurrentAndDensityProductIn

/-- For an exponential hole profile over fixed donor charge, in the field of zero electron current, hole drift and diffusion add up to a single term. It is −mu·vt times the gradient of the product of hole and electron densities, divided by the electron density. -/
theorem hole_drift_plus_diffusion_eq_density_product_gradient (x P B vt mu pf nf Ef : ℝ) (hx : 0 < x) (hP : 0 < P) (hB : 0 < B) (hvt : 0 < vt)
    (hmu : 0 < mu) (epf : pf = P * exp (-x)) (enf : nf = pf + B)
    (eEf : Ef = (-vt) * deriv (fun x ↦ P * exp (-x) + B) x / nf) :
    mu * pf * Ef - mu * vt * deriv (fun x ↦ P * exp (-x)) x = (-mu) * vt * deriv (fun x ↦ P * exp (-x) * (P * exp (-x) + B)) x / nf := by
  subst eEf enf epf
  have hder1 : HasDerivAt (fun x ↦ P * exp (-x) + B) _ x :=
    ((hasDerivAt_id' _).fun_neg.exp.const_mul P).add_const B
  have hder2 : HasDerivAt (fun x ↦ P * exp (-x)) _ x :=
    (hasDerivAt_id' _).fun_neg.exp.const_mul P
  have hder3 : HasDerivAt (fun x ↦ P * exp (-x) * (P * exp (-x) + B)) _ x :=
    ((hasDerivAt_id' _).fun_neg.exp.const_mul P).fun_mul (((hasDerivAt_id' _).fun_neg.exp.const_mul P).add_const B)
  rw [hder1.deriv, hder2.deriv, hder3.deriv]
  field_simp
  ring

/-- For the same profile and field, hole drift and diffusion together equal diffusion alone with the diffusivity mu·vt multiplied by (2·pf + B)/(pf + B). -/
theorem hole_drift_plus_diffusion_eq_enhanced_diffusion (x P B vt mu pf nf Ef : ℝ) (hx : 0 < x) (hP : 0 < P) (hB : 0 < B) (hvt : 0 < vt)
    (hmu : 0 < mu) (epf : pf = P * exp (-x)) (enf : nf = pf + B)
    (eEf : Ef = (-vt) * deriv (fun x ↦ P * exp (-x) + B) x / nf) :
    mu * pf * Ef - mu * vt * deriv (fun x ↦ P * exp (-x)) x = (-mu) * vt * deriv (fun x ↦ P * exp (-x)) x * (2 * pf + B) / (pf + B) := by
  subst eEf enf epf
  have hder1 : HasDerivAt (fun x ↦ P * exp (-x) + B) _ x :=
    ((hasDerivAt_id' _).fun_neg.exp.const_mul P).add_const B
  have hder2 : HasDerivAt (fun x ↦ P * exp (-x)) _ x :=
    (hasDerivAt_id' _).fun_neg.exp.const_mul P
  rw [hder1.deriv, hder2.deriv]
  field_simp
  ring

/-- With donors that electrons can refill, the derivative of the hole-electron density product with respect to the electron density z, divided by z, is itself a derivative with respect to z. The function differentiated is the sum of the hole and electron densities minus M·log(z/(z + a)). -/
theorem hole_current_integrand_antiderivative_with_donor_refilling (z a M : ℝ) (hz : 0 < z) (ha : 0 < a) (hM : 0 < M) :
    deriv (fun z ↦ (z - M * a / (z + a)) * z) z / z = deriv (fun z ↦ z - M * a / (z + a) + z - M * log (z / (z + a))) z := by
  have hder1 : HasDerivAt (fun z ↦ (z - M * a / (z + a)) * z) _ z :=
    ((hasDerivAt_id' _).fun_sub ((hasDerivAt_const _ (M * a)).fun_div ((hasDerivAt_id' _).add_const a) (by positivity))).fun_mul (hasDerivAt_id' _)
  have hder2 : HasDerivAt (fun z ↦ z - M * a / (z + a) + z - M * log (z / (z + a))) _ z :=
    (((hasDerivAt_id' _).fun_sub ((hasDerivAt_const _ (M * a)).fun_div ((hasDerivAt_id' _).add_const a) (by positivity))).fun_add (hasDerivAt_id' _)).fun_sub ((((hasDerivAt_id' _).fun_div ((hasDerivAt_id' _).add_const a) (by positivity)).log (by positivity)).const_mul M)
  rw [hder1.deriv, hder2.deriv]
  field_simp
  ring

/-- With refilling donors, the scaled hole-electron density product has the derivative 2y − r(1 + r)/(y + r)² with respect to the scaled electron density y. -/
theorem deriv_scaled_density_product (y r h1 : ℝ) (hy : 0 < y) (hr : 0 < r)
    (eh1 : h1 = deriv (fun y ↦ y * (y - (1 + r) / (y + r))) y) :
    h1 = 2 * y - r * (1 + r) / (y + r) ^ 2 := by
  subst eh1
  have hder : HasDerivAt (fun y ↦ y * (y - (1 + r) / (y + r))) _ y :=
    (hasDerivAt_id' _).fun_mul ((hasDerivAt_id' _).fun_sub ((hasDerivAt_const _ (1 + r)).fun_div ((hasDerivAt_id' _).add_const r) (by positivity)))
  rw [hder.deriv]
  field_simp
  ring

/-- At y = 1, where the hole density is zero, the derivative of the scaled density product with respect to y equals (2 + r)/(1 + r). -/
theorem deriv_scaled_density_product_at_zero_hole_density (r : ℝ) (hr : 0 < r) :
    deriv (fun y ↦ y * (y - (1 + r) / (y + r))) 1 = (2 + r) / (1 + r) := by
  have hder : HasDerivAt (fun y ↦ y * (y - (1 + r) / (y + r))) _ 1 :=
    (hasDerivAt_id' _).fun_mul ((hasDerivAt_id' _).fun_sub ((hasDerivAt_const _ (1 + r)).fun_div ((hasDerivAt_id' _).add_const r) (by positivity)))
  rw [hder.deriv]
  field_simp
  ring

end HoleCurrentAndDensityProductIn
